import Mathlib

/-!
# Damage and relaxation in silicon under carbon implantation

Carbon ions are implanted into silicon at constant wafer temperature and steady ion flux jj (ions per area and time). The surface is divided into cells of area aa. Ions arrive independently, and each damages the cell it strikes; a cell already damaged stays damaged when hit. A damaged cell relaxes in a single thermally activated step at the rate gg = nn · exp(−bb/T), where T is the wafer temperature, nn the attempt frequency and bb the activation energy divided by the Boltzmann constant. ph is the fluence (ions per area accumulated since the start), and fs is the expected fraction of damaged cells at that fluence, starting from an undamaged surface. Ts is the threshold temperature, at which the relaxation rate equals the hit rate jj · aa of a cell.
-/

open Real

namespace DamageAndRelaxationInSiliconUnder

/-- The stated formula for the damaged fraction as a function of fluence satisfies the rate equation: its derivative with respect to fluence is the cell area times the undamaged fraction, minus the relaxation rate divided by the flux times the damaged fraction. -/
theorem damaged_fraction_satisfies_rate_equation (gg aa jj ph fs : ℝ) (hgg : 0 < gg) (haa : 0 < aa) (hjj : 0 < jj) (hph : 0 < ph)
    (efs : fs = aa / (aa + gg / jj) * (1 - exp ((-(aa + gg / jj)) * ph))) :
    deriv (fun ph ↦ aa / (aa + gg / jj) * (1 - exp ((-(aa + gg / jj)) * ph))) ph = aa * (1 - fs) - gg / jj * fs := by
  subst efs
  have hder : HasDerivAt (fun ph ↦ aa / (aa + gg / jj) * (1 - exp ((-(aa + gg / jj)) * ph))) _ ph :=
    (((hasDerivAt_id' _).const_mul (-(aa + gg / jj))).exp.const_sub 1).const_mul (aa / (aa + gg / jj))
  rw [hder.deriv]
  field_simp
  ring

/-- The flux times the derivative of the threshold temperature with respect to flux equals the square of the threshold temperature divided by bb, the activation energy over the Boltzmann constant. -/
theorem threshold_temperature_slope_in_log_flux (aa jj bb nn Ts : ℝ) (haa : 0 < aa) (hjj : 0 < jj) (hbb : 0 < bb) (hnn : 0 < nn)
    (hne : log (nn / (jj * aa)) ≠ 0) (eTs : Ts = bb / log (nn / (jj * aa))) :
    jj * deriv (fun jj ↦ bb / log (nn / (jj * aa))) jj = Ts ^ 2 / bb := by
  subst eTs
  have hder : HasDerivAt (fun jj ↦ bb / log (nn / (jj * aa))) _ jj :=
    (hasDerivAt_const _ bb).fun_div (((hasDerivAt_const _ nn).fun_div ((hasDerivAt_id' _).mul_const aa) (by positivity)).log (by positivity)) hne
  rw [hder.deriv]
  field_simp
  ring

end DamageAndRelaxationInSiliconUnder
